import Mathlib

/-!
# Buckling of a zinc whisker: clamped root and derivative of the buckling determinant

A straight zinc whisker of length L is compressed by an axial force P. It is modelled as a uniform, linearly elastic Euler–Bernoulli rod with small slopes, clamped at the root (z = 0) and pinned at the tip (z = L), where z is the distance along the whisker. Its lateral deflection w obeys w'''' + k²w'' = 0. Here k = √(P/(EI)) > 0, E is Young's modulus along the whisker and I is the second moment of area of its section.

The deflection considered is w(z) = A(sin kz − kz) + B(cos kz − 1), with constant amplitudes A and B. With the dimensionless load parameter x = kL, the tip conditions w(L) = 0 and w''(L) = 0 give two linear equations for A and B. A bent shape exists when their determinant, D(x) = sin x − x cos x, vanishes.
-/

open Real

namespace BucklingOfAZincWhiskerClamped

/-- For any amplitudes A and B, the deflection w(z) = A(sin kz − kz) + B(cos kz − 1) is zero at the root z = 0. -/
theorem deflection_vanishes_at_root (k A B : ℝ) (hk : 0 < k) :
    A * (sin (k * 0) - k * 0) + B * (cos (k * 0) - 1) = 0 := by
  norm_num

/-- For any amplitudes A and B, the slope dw/dz of the deflection w(z) = A(sin kz − kz) + B(cos kz − 1) is zero at the root z = 0. -/
theorem slope_vanishes_at_root (k A B : ℝ) (hk : 0 < k) :
    deriv (fun z ↦ A * (sin (k * z) - k * z) + B * (cos (k * z) - 1)) 0 = 0 := by
  have hder : HasDerivAt (fun z ↦ A * (sin (k * z) - k * z) + B * (cos (k * z) - 1)) _ 0 :=
    ((((hasDerivAt_id' _).const_mul k).sin.fun_sub ((hasDerivAt_id' _).const_mul k)).const_mul A).fun_add ((((hasDerivAt_id' _).const_mul k).cos.sub_const 1).const_mul B)
  rw [hder.deriv]
  norm_num

/-- For x > 0, the derivative of the buckling determinant D(x) = sin x − x cos x with respect to x is x sin x. -/
theorem buckling_determinant_deriv_eq_x_mul_sin (x : ℝ) (hx : 0 < x) :
    deriv (fun x ↦ sin x - x * cos x) x = x * sin x := by
  have hder : HasDerivAt (fun x ↦ sin x - x * cos x) _ x :=
    (hasDerivAt_id' _).sin.fun_sub ((hasDerivAt_id' _).fun_mul (hasDerivAt_id' _).cos)
  rw [hder.deriv]
  ring

end BucklingOfAZincWhiskerClamped
